import Mathlib

/-!
# Typical leakage of a NOR column and its freezing onto the most over-erased cells

A NOR column has N parallel, equally biased cells whose leakage currents add. Their thresholds are independent Gaussians with standard deviation ss; a cell's current grows by a factor e when its threshold falls by vv. Z is the column leakage in units of the median cell's leakage. Write LL = ln N, p = β = ss/vv, q = c = √(2·LL) and bb = β/c, all positive; bb = 1 marks the critical spread. The truncated leakage omits cells more than c standard deviations below the median threshold. Taken as given: Z has mean N·exp(β²/2), and its typical (median) value has leading-order logarithm LL + β²/2 for bb ≤ 1 and βc for bb ≥ 1. The equivalent threshold shift is vv times this logarithm. The theorems are algebra and calculus steps of the derivation.
-/

open Real

namespace TypicalLeakageOfANorColumn

/-- With β = bb·√(2·LL), the logarithm of the mean leakage, LL + β²/2, divided by LL equals 1 + bb². -/
theorem log_mean_leakage_over_log_cell_count (bb LL : ℝ) (hbb : 0 < bb) (hLL : 0 < LL) :
    (LL + (bb * √(2 * LL)) ^ 2 / 2) / LL = 1 + bb ^ 2 := by
  field_simp
  rw [Real.sq_sqrt (by positivity)]
  ring

/-- With β = bb·√(2·LL), the exponent β² − LL equals LL·(2·bb² − 1). This is the exponent of the bound used for bb ≤ 1/2 on the variance of the truncated leakage relative to the squared mean of Z. -/
theorem variance_bound_exponent_for_small_spread (bb LL : ℝ) (hbb : 0 < bb) (hLL : 0 < LL) :
    (bb * √(2 * LL)) ^ 2 - LL = LL * (2 * bb ^ 2 - 1) := by
  field_simp
  rw [Real.sq_sqrt (by positivity)]
  ring

/-- The exponent p² − q²/2 − (2p − q)²/2 equals −(q − p)². This is the exponent of the Chernoff bound used for 1/2 < bb < 1 on the variance of the truncated leakage relative to the squared mean of Z. -/
theorem chernoff_variance_exponent_is_negative_square (p q : ℝ) (hp : 0 < p) (hq : 0 < q) :
    p ^ 2 - q ^ 2 / 2 - (2 * p - q) ^ 2 / 2 = -(q - p) ^ 2 := by
  ring

/-- With c = √(2·LL) and β = bb·c, the square (c − β)² in the Chernoff exponent equals 2·LL·(1 − bb)². -/
theorem chernoff_square_in_terms_of_log_cell_count (bb LL : ℝ) (hbb : 0 < bb) (hLL : 0 < LL) :
    (√(2 * LL) - bb * √(2 * LL)) ^ 2 = 2 * LL * (1 - bb) ^ 2 := by
  grind

/-- With c = √(2·LL) and β = bb·c, the leading-order logarithm βc of the typical leakage above the critical spread, divided by LL, equals 2·bb. -/
theorem frozen_log_leakage_over_log_cell_count (bb LL : ℝ) (hbb : 0 < bb) (hLL : 0 < LL) :
    bb * √(2 * LL) * √(2 * LL) / LL = 2 * bb := by
  grind

/-- The exponent 1 + bb² of N in the mean leakage, minus the leading-order exponent 2·bb of N in the typical leakage above the critical spread, equals (bb − 1)². -/
theorem mean_exponent_minus_frozen_exponent_is_square (bb : ℝ) (hbb : 0 < bb) :
    1 + bb ^ 2 - 2 * bb = (bb - 1) ^ 2 := by
  ring

/-- At fixed ss and LL, the derivative with respect to vv of the subcritical equivalent threshold shift vv·LL + ss²/(2·vv) is LL·(1 − bb²), where bb = ss/(vv·√(2·LL)). -/
theorem subcritical_threshold_shift_derivative (LL ss vv : ℝ) (hLL : 0 < LL) (hss : 0 < ss) (hvv : 0 < vv) :
    deriv (fun vv ↦ vv * LL + ss ^ 2 / (2 * vv)) vv = LL * (1 - (ss / (vv * √(2 * LL))) ^ 2) := by
  have hder : HasDerivAt (fun vv ↦ vv * LL + ss ^ 2 / (2 * vv)) _ vv :=
    ((hasDerivAt_id' _).mul_const LL).fun_add ((hasDerivAt_const _ (ss ^ 2)).fun_div ((hasDerivAt_id' _).const_mul 2) (by positivity))
  rw [hder.deriv]
  field_simp
  rw [Real.sq_sqrt (by positivity)]
  ring

/-- At the critical value vv = ss/√(2·LL), the subcritical equivalent threshold shift vv·LL + ss²/(2·vv) equals the frozen value ss·√(2·LL). -/
theorem threshold_shift_at_critical_slope_equals_frozen_value (LL ss : ℝ) (hLL : 0 < LL) (hss : 0 < ss) :
    ss / √(2 * LL) * LL + ss ^ 2 / (2 * (ss / √(2 * LL))) = ss * √(2 * LL) := by
  field_simp
  rw [Real.sq_sqrt (by positivity)]
  ring

end TypicalLeakageOfANorColumn
